import Mathlib

/-!
# Dispersion of the error count in a codeword with a varying error rate

A codeword has xn bits, which fail independently given its error rate. The rate varies between codewords with a beta distribution of mean p and concentration xs (the sum of its two parameters). The error count K is taken to have variance xn·p(1 − p)·D, where D = 1 + (xn − 1)/(xs + 1) = (xs + xn)/(xs + 1) is the dispersion factor, the ratio to the binomial variance. Both xn and xs are treated as positive reals. The differentiation variable y is the concentration in (y + xn)/(y + 1) and its reciprocal in (1 + xn·y)/(1 + y); both expressions are D. In a separate case, two bits fail independently with fixed rates xa and xb (not the beta parameters), so their error count has variance xa(1 − xa) + xb(1 − xb).
-/

open Real

namespace DispersionOfTheErrorCountIn

/-- At the codeword length xs + 2, the dispersion factor equals 2. -/
theorem dispersion_eq_two_at_length_concentration_add_two (xs : ℝ) (hxs : 0 < xs) :
    1 + (xs + 2 - 1) / (xs + 1) = 2 := by
  field_simp
  ring

/-- The dispersion factor divided by the codeword length, D/xn, equals (1 + xs/xn)/(xs + 1). -/
theorem dispersion_div_length_eq (xs xn : ℝ) (hxs : 0 < xs) (hxn : 0 < xn) :
    (1 + (xn - 1) / (xs + 1)) / xn = (1 + xs / xn) / (xs + 1) := by
  field_simp
  ring

/-- At fixed codeword length, the derivative of the dispersion factor with respect to the concentration y is −(xn − 1) at y = 0. -/
theorem dispersion_deriv_concentration_at_zero (xn : ℝ) (hxn : 0 < xn) :
    deriv (fun y ↦ (y + xn) / (y + 1)) 0 = -(xn - 1) := by
  have hder : HasDerivAt (fun y ↦ (y + xn) / (y + 1)) _ 0 :=
    ((hasDerivAt_id' _).add_const xn).fun_div ((hasDerivAt_id' _).add_const 1) (by positivity)
  rw [hder.deriv]
  ring

/-- At fixed codeword length, the derivative of the dispersion factor with respect to the reciprocal concentration y is xn − 1 at y = 0. -/
theorem dispersion_deriv_inverse_concentration_at_zero (xn : ℝ) (hxn : 0 < xn) :
    deriv (fun y ↦ (1 + xn * y) / (1 + y)) 0 = xn - 1 := by
  have hder : HasDerivAt (fun y ↦ (1 + xn * y) / (1 + y)) _ 0 :=
    (((hasDerivAt_id' _).const_mul xn).const_add 1).fun_div ((hasDerivAt_id' _).const_add 1) (by positivity)
  rw [hder.deriv]
  ring

/-- For two bits with fixed rates xa and xb and mean rate p = (xa + xb)/2, the sum of the two bit variances equals the binomial value 2p(1 − p) minus the squared deviations (xa − p)² and (xb − p)². -/
theorem two_bit_variance_eq_binomial_sub_squared_deviations (xa xb : ℝ) (hxa : 0 < xa) (hxb : 0 < xb) :
    xa * (1 - xa) + xb * (1 - xb) = (xa + xb) * (1 - (xa + xb) / 2) - (xa - (xa + xb) / 2) ^ 2 - (xb - (xa + xb) / 2) ^ 2 := by
  ring

end DispersionOfTheErrorCountIn
